import Mathlib

/-!
# Relaxed exchange between a diffusion solver and a stochastic feature model

A diffusion solver and a stochastic feature model repeatedly exchange the suppressor concentration at the mouths of a via array. The premises are a steady diffusion layer with a linear concentration profile, first-order uptake, and independent update noise of mean zero and constant variance. The concentration at the via mouths, divided by the bulk concentration, is x. The Damköhler number is B = kδ/D, with uptake coefficient k per projected wafer area, layer thickness δ and diffusion coefficient D. The relaxation factor w is the weight of the new update, and 1 − w that of the old value. Stationary variances refer to the stable exchange, |1 − w(1 + B)| < 1, and are divided by the noise variance of one unrelaxed update.
-/

open Real

namespace RelaxedExchangeBetweenADiffusionSolver

/-- The derivative of the noise-free relaxed update with respect to the old concentration x is 1 − w(1 + B). -/
theorem deriv_relaxed_update_wrt_concentration (w B x : ℝ) (hw : 0 < w) (hB : 0 < B) (hx : 0 < x) :
    deriv (fun x ↦ (1 - w) * x + w * (1 - B * x)) x = 1 - w * (1 + B) := by
  have hder : HasDerivAt (fun x ↦ (1 - w) * x + w * (1 - B * x)) _ x :=
    ((hasDerivAt_id' _).const_mul (1 - w)).fun_add ((((hasDerivAt_id' _).const_mul B).const_sub 1).const_mul w)
  rw [hder.deriv]
  ring

/-- The stationary variance w²/(1 − a²), with a = 1 − w(1 + B), equals w/((1 + B)(2 − w(1 + B))) when the denominators are nonzero. -/
theorem stationary_variance_eq_factorised_form (w B : ℝ) (hw : 0 < w) (hB : 0 < B) (hne : 1 - (1 - w * (1 + B)) ^ 2 ≠ 0)
    (hne1 : (1 + B) * (2 - w * (1 + B)) ≠ 0) :
    w ^ 2 / (1 - (1 - w * (1 + B)) ^ 2) = w / ((1 + B) * (2 - w * (1 + B))) := by
  grind

/-- The derivative of the stationary variance with respect to the relaxation factor w, at fixed Damköhler number, is 2/((1 + B)(2 − w(1 + B))²) when the denominators are nonzero. -/
theorem deriv_stationary_variance_wrt_relaxation_factor (w B : ℝ) (hw : 0 < w) (hB : 0 < B) (hne : (1 + B) * (2 - w * (1 + B)) ≠ 0)
    (hne1 : (1 + B) * (2 - w * (1 + B)) ^ 2 ≠ 0) :
    deriv (fun w ↦ w / ((1 + B) * (2 - w * (1 + B)))) w = 2 / ((1 + B) * (2 - w * (1 + B)) ^ 2) := by
  have hder : HasDerivAt (fun w ↦ w / ((1 + B) * (2 - w * (1 + B)))) _ w :=
    (hasDerivAt_id' _).fun_div ((((hasDerivAt_id' _).mul_const (1 + B)).const_sub 2).const_mul (1 + B)) hne
  rw [hder.deriv]
  field_simp
  ring

end RelaxedExchangeBetweenADiffusionSolver
